import Mathlib

/-!
# Peak terrace supersaturation in step-flow growth of SiC

A SiC layer grows by step flow. Dilute adatoms arrive with uniform flux Jf, diffuse with coefficient Dd and desorb after mean lifetime ta; L = √(Dd·ta) is their diffusion length. Straight steps, spaced w apart and treated as at rest, hold the adatom density at its equilibrium value ne. No islands form. The stationary density at position y, measured from mid-terrace, is taken as

n(y) = Jf·ta − (Jf·ta − ne)·cosh(y/L)/cosh(w/(2L)).

cap is the net number of adatoms a step captures from both sides per unit length and time. Gr is the growth rate normal to the terraces, rr the number of formula units per crystal volume, and xs = w/(4L). Sg = n(0)/ne − 1 is the peak supersaturation. Its expression through the growth rate, Sg = w·rr·Gr·ta·tanh(xs)/(2L·ne), is taken as a premise.
-/

open Real

namespace PeakTerraceSupersaturationInStepFlow

/-- At the step edge y = w/2, the adatom density profile n(y) takes the equilibrium value ne. -/
theorem density_at_step_eq_equilibrium (w L ta Jf ne : ℝ) (hw : 0 < w) (hL : 0 < L) (hta : 0 < ta) (hJf : 0 < Jf) (hne : 0 < ne) :
    Jf * ta - (Jf * ta - ne) * cosh (w / 2 / L) / cosh (w / (2 * L)) = ne := by
  field_simp
  ring

/-- Twice the diffusive flux into the step at y = w/2, that is −2·(L²/ta)·n′(w/2), equals the capture rate cap = 2L·(Jf − ne/ta)·tanh(w/(2L)). -/
theorem step_capture_rate_from_density_gradient (w L ta Jf ne cap : ℝ) (hw : 0 < w) (hL : 0 < L) (hta : 0 < ta) (hJf : 0 < Jf)
    (hne : 0 < ne) (ecap : cap = 2 * L * (Jf - ne / ta) * tanh (w / (2 * L))) :
    (-2) * L ^ 2 / ta * deriv (fun y ↦ Jf * ta - (Jf * ta - ne) * cosh (y / L) / cosh (w / (2 * L))) (w / 2) = cap := by
  subst ecap
  have hder : HasDerivAt (fun y ↦ Jf * ta - (Jf * ta - ne) * cosh (y / L) / cosh (w / (2 * L))) _ (w / 2) :=
    ((((hasDerivAt_id' _).div_const L).cosh.const_mul (Jf * ta - ne)).div_const (cosh (w / (2 * L)))).const_sub (Jf * ta)
  rw [hder.deriv]
  rw [Real.tanh_eq_sinh_div_cosh]
  field_simp

/-- The peak supersaturation Sg can be rewritten as rr·Gr·w²/(8·Dd·ne) multiplied by the factor tanh(xs)/xs. -/
theorem peak_supersaturation_factors_with_tanh_ratio (w Dd ta ne rr Gr xs Sg : ℝ) (hw : 0 < w) (hDd : 0 < Dd) (hta : 0 < ta) (hne : 0 < ne)
    (hrr : 0 < rr) (hGr : 0 < Gr) (exs : xs = w / (4 * √(Dd * ta)))
    (eSg : Sg = w * rr * Gr * ta / (2 * √(Dd * ta) * ne) * tanh xs) :
    Sg = rr * Gr * w ^ 2 / (8 * Dd * ne) * tanh xs / xs := by
  subst eSg exs
  field_simp
  rw [Real.sq_sqrt (by positivity)]
  ring

/-- With w, Dd, ta, ne and rr held fixed, the logarithmic derivative of the peak supersaturation with respect to the growth rate, (Gr/Sg)·∂Sg/∂Gr, equals 1. -/
theorem peak_supersaturation_log_derivative_in_growth_rate_eq_one (w Dd ta ne rr Gr xs Sg : ℝ) (hw : 0 < w) (hDd : 0 < Dd) (hta : 0 < ta) (hne : 0 < ne)
    (hrr : 0 < rr) (hGr : 0 < Gr) (exs : xs = w / (4 * √(Dd * ta)))
    (eSg : Sg = w * rr * Gr * ta / (2 * √(Dd * ta) * ne) * tanh xs) :
    Gr * deriv (fun Gr ↦ w * rr * Gr * ta / (2 * √(Dd * ta) * ne) * tanh (w / (4 * √(Dd * ta)))) Gr / Sg = 1 := by
  subst eSg exs
  have hder : HasDerivAt (fun Gr ↦ w * rr * Gr * ta / (2 * √(Dd * ta) * ne) * tanh (w / (4 * √(Dd * ta)))) _ Gr :=
    ((((hasDerivAt_id' _).const_mul (w * rr)).mul_const ta).div_const (2 * √(Dd * ta) * ne)).mul_const (tanh (w / (4 * √(Dd * ta))))
  rw [hder.deriv]
  rw [Real.tanh_eq_sinh_div_cosh]
  field_simp

end PeakTerraceSupersaturationInStepFlow
